import Mathlib

/-!
# Momentum of a charged spin-0 particle in a plane wave (scalar Volkov solution)

A pointlike spin-0 particle of mass M0 and charge q moves in a prescribed classical plane wave travelling along z (ħ = c = 1). The wave has angular frequency w, phase ph = w(t − z), wave vector k = w(1, 0, 0, 1) and transverse potential Ax = A0 cos ph, Ay = b sin ph, with amplitudes A0 and b.

The Volkov solution of the Klein–Gordon equation is labelled by a constant four-momentum p = (p0, px, py, pz), parametrised by px, py and the light-front momentum u = p0 − pz > 0; kp = w·u stands for k·p. The solution's phase is p·x + ∫gg d(ph), with gg = −q(px·Ax + py·Ay)/kp + q²(Ax² + Ay²)/(2kp). The kinetic momentum, taken as given, has time component P0 = p0 + w·gg, x component px − q·Ax and z component Pz = pz + w·gg.
-/

open Real

namespace MomentumOfAChargedSpinParticle

/-- The four-momentum with p0 = (u + (M0² + px² + py²)/u)/2 and pz = ((M0² + px² + py²)/u − u)/2 lies on the mass shell: p0² − px² − py² − pz² = M0². -/
theorem light_front_momentum_on_mass_shell (px py M0 u p0 pz : ℝ) (hM0 : 0 < M0) (hu : 0 < u)
    (ep0 : p0 = (u + (M0 ^ 2 + px ^ 2 + py ^ 2) / u) / 2)
    (epz : pz = ((M0 ^ 2 + px ^ 2 + py ^ 2) / u - u) / 2) :
    p0 ^ 2 - px ^ 2 - py ^ 2 - pz ^ 2 = M0 ^ 2 := by
  subst epz ep0
  field_simp
  ring

/-- With p0 and pz parametrised by u, px and py, the product k·p = w(p0 − pz) equals kp = w·u. -/
theorem k_dot_p_eq_frequency_mul_light_front_momentum (px py M0 w u kp p0 pz : ℝ) (hM0 : 0 < M0) (hw : 0 < w) (hu : 0 < u) (ekp : kp = w * u)
    (ep0 : p0 = (u + (M0 ^ 2 + px ^ 2 + py ^ 2) / u) / 2)
    (epz : pz = ((M0 ^ 2 + px ^ 2 + py ^ 2) / u - u) / 2) :
    w * (p0 - pz) = kp := by
  subst epz ep0 ekp
  ring

/-- The x component of the kinetic momentum obeys kp · d(px − q·Ax)/d(ph) = −q·w·(P0 − Pz) · dAx/d(ph). This is the x component of the Lorentz force law, with the phase as parameter. -/
theorem kinetic_momentum_obeys_lorentz_force_x (ph px py q M0 w A0 b u Ax Ay kp gg p0 P0 pz Pz : ℝ) (hM0 : 0 < M0) (hw : 0 < w)
    (hA0 : 0 < A0) (hb : 0 < b) (hu : 0 < u) (eAx : Ax = A0 * cos ph) (eAy : Ay = b * sin ph)
    (ekp : kp = w * u)
    (egg : gg = (-q) * (px * Ax + py * Ay) / kp + q ^ 2 * (Ax ^ 2 + Ay ^ 2) / (2 * kp))
    (ep0 : p0 = (u + (M0 ^ 2 + px ^ 2 + py ^ 2) / u) / 2) (eP0 : P0 = p0 + w * gg)
    (epz : pz = ((M0 ^ 2 + px ^ 2 + py ^ 2) / u - u) / 2) (ePz : Pz = pz + w * gg) :
    kp * deriv (fun ph ↦ px - q * (A0 * cos ph)) ph = (-q) * w * (P0 - Pz) * deriv (fun ph ↦ A0 * cos ph) ph := by
  subst ePz epz eP0 ep0 egg ekp eAy eAx
  have hder1 : HasDerivAt (fun ph ↦ px - q * (A0 * cos ph)) _ ph :=
    (((hasDerivAt_id' _).cos.const_mul A0).const_mul q).const_sub px
  have hder2 : HasDerivAt (fun ph ↦ A0 * cos ph) _ ph :=
    (hasDerivAt_id' _).cos.const_mul A0
  rw [hder1.deriv, hder2.deriv]
  ring

/-- For the momentum p of a particle at rest (px = py = 0, u = M0), the energy p0 + w·gg in the wave equals M0 + q²(Ax² + Ay²)/(2·M0). -/
theorem energy_in_wave_of_particle_initially_at_rest (ph q M0 w A0 b Ax Ay : ℝ) (hM0 : 0 < M0) (hw : 0 < w) (hA0 : 0 < A0) (hb : 0 < b)
    (eAx : Ax = A0 * cos ph) (eAy : Ay = b * sin ph) :
    (M0 + (M0 ^ 2 + 0 ^ 2 + 0 ^ 2) / M0) / 2 + w * ((-q) * (0 * (A0 * cos ph) + 0 * (b * sin ph)) / (w * M0) + q ^ 2 * ((A0 * cos ph) ^ 2 + (b * sin ph) ^ 2) / (2 * (w * M0))) = M0 + q ^ 2 * (Ax ^ 2 + Ay ^ 2) / (2 * M0) := by
  subst eAy eAx
  field_simp
  ring

end MomentumOfAChargedSpinParticle
